import Mathlib

/-!
# Angular and radial factors in lowest-order multiphoton ionisation

An electron in a central potential is ionised from an s state by several photons, in the electric dipole approximation and lowest-order perturbation theory.

In the first theorem, k stands for the orbital angular momentum before an upward step k → k+1. The squared angular factor of this step is taken as given: (k+1)/(2k+3) for circular polarisation (m = k) and (k+1)²/((2k+1)(2k+3)) for linear polarisation (m = 0).

The second theorem concerns a two-photon model with two intermediate p shells. Here y is the photon energy ħω, and g1 and g2 are the shells' excitation energies above the ground state. Each of w1 and w2 is the product of two radial dipole integrals, assumed positive and constant: from the ground state to that shell, and from that shell to a given continuum wave (s or d). The radial amplitude is w1/(y − g1) + w2/(y − g2).
-/

open Real

namespace AngularAndRadialFactorsInLowest

/-- For k > 0, the squared angular factor of the step k → k+1 for circular polarisation, divided by that for linear polarisation, equals (2k+1)/(k+1). -/
theorem circular_to_linear_squared_angular_factor_ratio (k : ℝ) (hk : 0 < k) :
    (k + 1) / (2 * k + 3) / ((k + 1) ^ 2 / ((2 * k + 1) * (2 * k + 3))) = (2 * k + 1) / (k + 1) := by
  field_simp

/-- Away from both resonances, the radial amplitude summed over the two p shells equals (w1 + w2)(y − y₀)/((y − g1)(y − g2)), where y₀ = (w1·g2 + w2·g1)/(w1 + w2) is a weighted mean of the two excitation energies. -/
theorem two_shell_radial_amplitude_factorisation (y w1 w2 g1 g2 : ℝ) (hy : 0 < y) (hw1 : 0 < w1) (hw2 : 0 < w2) (hg1 : 0 < g1)
    (hg2 : 0 < g2) (hne : y - g1 ≠ 0) (hne1 : y - g2 ≠ 0) (hne2 : (y - g1) * (y - g2) ≠ 0) :
    w1 / (y - g1) + w2 / (y - g2) = (w1 + w2) * (y - (w1 * g2 + w2 * g1) / (w1 + w2)) / ((y - g1) * (y - g2)) := by
  field_simp
  ring

end AngularAndRadialFactorsInLowest
